import Mathlib

/-!
# Minimal-basis H₂: orbital gap and second-order energy at dissociation

H₂ at bond length R (atomic units) is described by identical normalised contracted Gaussians a, b, forming even and odd orbitals g, u. The restricted Hartree–Fock reference is g².

In the first theorem, hg, hu are the one-electron energies of g, u; jg, ju, jx the Coulomb integrals J_gg, J_uu, J_gu; k the exchange integral K.

In the second, ea, us are Gaussian exponents, ds the distance between their centres, and r the axial coordinate measured from the centre with exponent ea.

Elsewhere, rs is R, us the on-site repulsion U = (aa|aa), and hg the energy E_H of an isolated hydrogen atom in orbital a. These theorems assume large-R forms, neglecting terms falling faster than any power of R: has for both one-electron energies, Jas for all three Coulomb integrals, Kas for K, and gapas for the orbital gap ε_u − ε_g.
-/

open Real

namespace MinimalBasisHOrbitalGapAnd

/-- With the orbital energies ε_g = h_gg + J_gg and ε_u = h_uu + 2J_gu − K, the expression 2(ε_u − ε_g) + J_gg + J_uu − 4J_gu + 2K equals 2(h_uu − h_gg) + J_uu − J_gg, the energy of the configuration u² above g². -/
theorem double_excitation_energy_from_orbital_energies (k hg hu jg ju jx : ℝ) (hk : 0 < k) :
    2 * (hu + 2 * jx - k - (hg + jg)) + jg + ju - 4 * jx + 2 * k = 2 * (hu - hg) + ju - jg := by
  ring

/-- Along the axis through their centres, the quadratic forms in the exponents of two Gaussians add up to one with coefficient ea + us, centred at us·ds/(ea + us), plus the constant ea·us·ds²/(ea + us). -/
theorem gaussian_product_complete_square (r ds us ea : ℝ) (hr : 0 < r) (hds : 0 < ds) (hus : 0 < us) (hea : 0 < ea) :
    ea * r ^ 2 + us * (r - ds) ^ 2 = (ea + us) * (r - us * ds / (ea + us)) ^ 2 + ea * us * ds ^ 2 / (ea + us) := by
  field_simp
  ring

/-- With the large-R forms of the integrals, the orbital gap ε_u − ε_g equals 1/R. -/
theorem large_distance_orbital_gap_eq_inverse_distance (us rs hg Jas Kas has gapas : ℝ) (hus : 0 < us) (hrs : 0 < rs)
    (eJas : Jas = (us + 1 / rs) / 2) (eKas : Kas = (us - 1 / rs) / 2)
    (ehas : has = hg - 1 / rs) (egapas : gapas = has + 2 * Jas - Kas - (has + Jas)) :
    gapas = 1 / rs := by
  subst egapas ehas eKas eJas
  ring

/-- With the large-R forms of the integrals, J_gg + J_uu − 4J_gu + 2K, the term added to twice the orbital gap in the energy of u² above g², equals −2/R. -/
theorem large_distance_two_electron_correction_eq_neg_two_over_distance (us rs Jas Kas : ℝ) (hus : 0 < us) (hrs : 0 < rs) (eJas : Jas = (us + 1 / rs) / 2)
    (eKas : Kas = (us - 1 / rs) / 2) :
    Jas + Jas - 4 * Jas + 2 * Kas = (-2) / rs := by
  subst eKas eJas
  ring

/-- With the large-R forms of the integrals, the restricted Hartree–Fock energy 2h_gg + J_gg + 1/R equals 2E_H + K, the energy of two hydrogen atoms in the same basis plus the exchange integral. -/
theorem large_distance_rhf_energy_eq_two_atoms_plus_exchange (us rs hg Jas Kas has : ℝ) (hus : 0 < us) (hrs : 0 < rs) (eJas : Jas = (us + 1 / rs) / 2)
    (eKas : Kas = (us - 1 / rs) / 2) (ehas : has = hg - 1 / rs) :
    2 * has + Jas + 1 / rs = 2 * hg + Kas := by
  subst ehas eKas eJas
  ring

/-- With the large-R forms of the integrals, the second-order Møller–Plesset energy −K²/(2(ε_u − ε_g)) equals −R(U − 1/R)²/8. -/
theorem large_distance_second_order_energy (us rs hg Kas Jas has gapas : ℝ) (hus : 0 < us) (hrs : 0 < rs) (hne : 2 * gapas ≠ 0)
    (eKas : Kas = (us - 1 / rs) / 2) (eJas : Jas = (us + 1 / rs) / 2)
    (ehas : has = hg - 1 / rs) (egapas : gapas = has + 2 * Jas - Kas - (has + Jas)) :
    (-Kas ^ 2) / (2 * gapas) = (-rs) * (us - 1 / rs) ^ 2 / 8 := by
  subst egapas ehas eJas eKas
  field_simp
  ring

/-- With the large-R forms of the integrals, K/(2(ε_u − ε_g)) equals (UR − 1)/4. This quotient is the ratio of the second-order energy to −K, the large-R form of the correlation energy. -/
theorem large_distance_second_order_to_correlation_ratio (us rs hg Kas Jas has gapas : ℝ) (hus : 0 < us) (hrs : 0 < rs) (hne : 2 * gapas ≠ 0)
    (eKas : Kas = (us - 1 / rs) / 2) (eJas : Jas = (us + 1 / rs) / 2)
    (ehas : has = hg - 1 / rs) (egapas : gapas = has + 2 * Jas - Kas - (has + Jas)) :
    Kas / (2 * gapas) = (us * rs - 1) / 4 := by
  subst egapas ehas eJas eKas
  field_simp
  ring

end MinimalBasisHOrbitalGapAnd
